import Mathlib

/-!
# High-energy tail of electrons in a uniform field

Electrons in a parabolic band are driven by a uniform field in a steady state. Their mean free path is constant, and each collision emits one optical phonon and makes the direction of motion isotropic. In the high-energy tail, the direction-averaged occupation is taken as exp(−3·w0·x/Lf²), up to a constant factor.

Here x is the kinetic energy, w0 the phonon energy, and Lf the force on an electron times the mean free path. B = Lf²/3 is half the mean square energy change from one collision to the next, to leading order, and B/x is the mean energy gain in one flight. wt is the collision rate per unit energy, up to a constant factor, with x taken just before the collision. f1s is the coefficient of cos θ in the occupation, where θ is the angle between velocity and force.
-/

open Real

namespace HighEnergyTailOfElectronsIn

/-- For the collision rate x·exp(−w0·x/B), the net flow of the random walk toward higher energy is zero. The drift term with mean energy change B/x − w0 cancels the diffusion term, the energy derivative of B times the collision rate. -/
theorem net_energy_flow_eq_zero_of_exponential_tail (x w0 B wt : ℝ) (hx : 0 < x) (hw0 : 0 < w0) (hB : 0 < B)
    (ewt : wt = x * exp ((-w0) * x / B)) :
    (B / x - w0) * wt - deriv (fun x ↦ B * (x * exp ((-w0) * x / B))) x = 0 := by
  subst ewt
  have hder : HasDerivAt (fun x ↦ B * (x * exp ((-w0) * x / B))) _ x :=
    ((hasDerivAt_id' _).fun_mul (((hasDerivAt_id' _).const_mul (-w0)).div_const B).exp).const_mul B
  rw [hder.deriv]
  field_simp
  ring

/-- The left side is the coefficient of P₂(cos θ) in the occupation, as given by the Boltzmann equation without the third harmonic. For the exponential tail it equals f1s times 2·w0/Lf + Lf/(3·x). -/
theorem second_harmonic_of_exponential_tail (x w0 Lf f1s : ℝ) (hx : 0 < x) (hw0 : 0 < w0) (hLf : 0 < Lf)
    (ef1s : f1s = 3 * w0 / Lf * exp ((-3) * w0 * x / Lf ^ 2)) :
    (-2) / 3 * Lf * (deriv (fun x ↦ 3 * w0 / Lf * exp ((-3) * w0 * x / Lf ^ 2)) x - f1s / (2 * x)) = f1s * (2 * w0 / Lf + Lf / (3 * x)) := by
  subst ef1s
  have hder : HasDerivAt (fun x ↦ 3 * w0 / Lf * exp ((-3) * w0 * x / Lf ^ 2)) _ x :=
    (((hasDerivAt_id' _).const_mul ((-3) * w0)).div_const (Lf ^ 2)).exp.const_mul (3 * w0 / Lf)
  rw [hder.deriv]
  field_simp
  ring

end HighEnergyTailOfElectronsIn
